import Mathlib

/-!
# Elastic energy density of a stressed film before and after it detaches from a rigid wall

A linearly elastic, isotropic film, such as silicon nitride on an aluminum liner, carries an equal biaxial tensile stress s and detaches from a rigid wall along a long straight front. Y is the film's Young's modulus and v its Poisson ratio; Y, v and s are positive, and 2(1 − v²) ≠ 0. The elastic strain in each in-plane direction of the attached film is e0 = (1 − v)s/Y. For elastic strains εx across the front and εy along it, the energy per volume in plane stress is taken to be Y(εx² + 2vεxεy + εy²)/(2(1 − v²)). The attached film has εx = εy = e0. Far behind the front, the detached strip keeps εy = e0 and is free of stress across the front, so εx = −v·e0. Multiplying an energy per volume by the film thickness gives the energy per area.
-/

open Real

namespace ElasticEnergyDensityOfAStressed

/-- With both in-plane strains equal to e0 = (1 − v)s/Y, as in the attached film, the plane-stress elastic energy per volume equals (1 − v)s²/Y. -/
theorem attached_film_energy_density (Y v s e0 : ℝ) (hY : 0 < Y) (hv : 0 < v) (hs : 0 < s) (hne : 2 * (1 - v ^ 2) ≠ 0)
    (ee0 : e0 = (1 - v) * s / Y) :
    Y * (e0 ^ 2 + 2 * v * e0 * e0 + e0 ^ 2) / (2 * (1 - v ^ 2)) = (1 - v) * s ^ 2 / Y := by
  subst ee0
  grind

/-- With strain e0 = (1 − v)s/Y along the front and −v·e0 across it, as in the detached strip, the plane-stress elastic energy per volume equals (1 − v)²s²/(2Y). -/
theorem detached_strip_energy_density (Y v s e0 : ℝ) (hY : 0 < Y) (hv : 0 < v) (hs : 0 < s) (hne : 2 * (1 - v ^ 2) ≠ 0)
    (ee0 : e0 = (1 - v) * s / Y) :
    Y * (((-v) * e0) ^ 2 + 2 * v * ((-v) * e0) * e0 + e0 ^ 2) / (2 * (1 - v ^ 2)) = (1 - v) ^ 2 * s ^ 2 / (2 * Y) := by
  subst ee0
  grind

end ElasticEnergyDensityOfAStressed
